import Mathlib

/-!
# By-product redeposition in the H₂ plasma step of TiN growth: gas time and surface time of a ligand

Hydrocarbon ligands cover an area A and each leaves it at a constant first-order rate k as one fragment. The gas is well mixed and Maxwellian, in a volume V pumped at speed S. Fragments, of mean speed v, stick only on A, with coverage-independent probability s, and then count as ligands again.

In the theorems, a is the return rate (sA/V)(v/4) and u is the residence time V/S; both are positive. Return competes with pumping, so a fragment returns with probability p = a·u/(1 + a·u), and the mean number of returns is a·u. A ligand thus has on average 1 + a·u surface stays, each of mean duration 1/k, and as many gas stays, each of mean duration 1/(a + 1/u). Its mean total surface time is T = (1 + a·u)/k. The theorems are algebraic identities between these expressions.
-/

open Real

namespace ByProductRedepositionInTheH

/-- The mean number of gas stays, 1 + a·u, times their mean duration, 1/(a + 1/u), equals the residence time u. -/
theorem mean_total_gas_time_eq_residence_time (a u : ℝ) (ha : 0 < a) (hu : 0 < u) :
    (1 + a * u) / (a + 1 / u) = u := by
  field_simp
  ring

/-- Doubling the pumping speed alone, which halves u, multiplies the mean total surface time by (1 + a·u/2)/(1 + a·u). This factor equals 1 − p/2, where p is the original return probability. -/
theorem surface_time_ratio_for_doubled_pumping_speed (a u : ℝ) (ha : 0 < a) (hu : 0 < u) :
    (1 + a * u / 2) / (1 + a * u) = 1 - a * u / (1 + a * u) / 2 := by
  field_simp
  ring

/-- Doubling the covered area alone, which doubles a, multiplies the mean total surface time by (1 + 2·a·u)/(1 + a·u). This factor equals 1 + p, where p is the original return probability. -/
theorem surface_time_ratio_for_doubled_area (a u : ℝ) (ha : 0 < a) (hu : 0 < u) :
    (1 + 2 * a * u) / (1 + a * u) = 1 + a * u / (1 + a * u) := by
  field_simp
  ring

end ByProductRedepositionInTheH
